import Mathlib

/-!
# Copper consumed in flattening a step with static recess etching

Polishing flattens a copper step of initial height Hs. The raised surface descends at the constant total rate Rs; the recess floor, untouched by the pad, dissolves at the constant static rate Ss < Rs. Edge effects are neglected. The surfaces become level after time Hs/(Rs − Ss), when the raised surface has lost U = Hs/(1 − Ss/Rs) and the recess D = Hs·Ss/(Rs − Ss). The theorems take these expressions as given. The raised copper occupies a constant area fraction f.

Bs has two meanings. In the dishing theorem it is the height of the initial recess floor above the field plane, the top of the barrier layer under the raised copper; if Bs < D, the raised copper clears at time (Bs + Hs)/Rs, before levelling. In the last theorem it is the largest permitted recess loss.
-/

open Real

namespace CopperConsumedInFlatteningAStep

/-- The area-weighted mean thickness of copper consumed, f·U + (1 − f)·D, equals the recess loss D plus f·Hs, the area-averaged copper initially above the recess floor. -/
theorem mean_consumption_eq_recess_loss_add_mean_step (Hs Rs Ss f : ℝ) (hHs : 0 < Hs) (hRs : 0 < Rs) (hSs : 0 < Ss) (hf : 0 < f)
    (hne : 1 - Ss / Rs ≠ 0) (hne1 : Rs - Ss ≠ 0) :
    f * Hs / (1 - Ss / Rs) + (1 - f) * Hs * Ss / (Rs - Ss) = Hs * Ss / (Rs - Ss) + f * Hs := by
  field_simp
  ring

/-- The dishing when the field copper clears, written as the recess loss Ss·(Bs + Hs)/Rs up to that time minus the initial floor height Bs above the field plane, equals (1 − Ss/Rs)·(D − Bs). -/
theorem dishing_at_field_clearing_eq (Hs Rs Ss Bs : ℝ) (hHs : 0 < Hs) (hRs : 0 < Rs) (hSs : 0 < Ss) (hBs : 0 < Bs)
    (hne : Rs - Ss ≠ 0) :
    Ss * (Bs + Hs) / Rs - Bs = (1 - Ss / Rs) * (Hs * Ss / (Rs - Ss) - Bs) := by
  field_simp
  ring

/-- At fixed step height Hs and raised removal rate Rs, the derivative of the recess loss D with respect to the static rate Ss is Hs·Rs/(Rs − Ss)². -/
theorem deriv_recess_loss_wrt_static_rate (Hs Rs Ss : ℝ) (hHs : 0 < Hs) (hRs : 0 < Rs) (hSs : 0 < Ss) (hne : Rs - Ss ≠ 0)
    (hne1 : (Rs - Ss) ^ 2 ≠ 0) :
    deriv (fun Ss ↦ Hs * Ss / (Rs - Ss)) Ss = Hs * Rs / (Rs - Ss) ^ 2 := by
  have hder : HasDerivAt (fun Ss ↦ Hs * Ss / (Rs - Ss)) _ Ss :=
    ((hasDerivAt_id' _).const_mul Hs).fun_div ((hasDerivAt_id' _).const_sub Rs) hne
  rw [hder.deriv]
  ring

/-- At the static rate Rs·Bs/(Hs + Bs), where Bs is the permitted recess loss, the recess loss D equals exactly Bs. -/
theorem recess_loss_eq_permitted_loss_at_limiting_static_rate (Hs Rs Bs : ℝ) (hHs : 0 < Hs) (hRs : 0 < Rs) (hBs : 0 < Bs)
    (hne : Rs - Rs * Bs / (Hs + Bs) ≠ 0) :
    Hs * (Rs * Bs / (Hs + Bs)) / (Rs - Rs * Bs / (Hs + Bs)) = Bs := by
  grind

end CopperConsumedInFlatteningAStep
